import Mathlib

/-!
# Sensitivity of the inferred disorder in a random harmonic chain to mode count and growth rate

A long harmonic chain has random masses and springs. Its couplings, the ratios of each spring constant to the mass at either end of the spring, are taken as independent and gamma-distributed with shape p and scale θ. At an angular frequency ω, n is the fraction of all modes with frequency below ω, and G is the exponential growth rate per atom of the mass-weighted displacement amplitude when the recursion is started at one end. For ω² ≪ θ, the combination C = π²n + G²/n equals ψ′(p), the trigamma function at the shape p, so the two data n and G determine p. The theorems give the partial derivatives of C, which carry errors in n and G into C. Both n and G are positive.
-/

open Real

namespace SensitivityOfTheInferredDisorderIn

/-- At fixed growth rate G, the derivative of C = π²n + G²/n with respect to the mode fraction n is π² − (G/n)². -/
theorem deriv_shape_combination_wrt_mode_fraction (n G : ℝ) (hn : 0 < n) (hG : 0 < G) :
    deriv (fun n ↦ π ^ 2 * n + G ^ 2 / n) n = π ^ 2 - (G / n) ^ 2 := by
  have hder : HasDerivAt (fun n ↦ π ^ 2 * n + G ^ 2 / n) _ n :=
    ((hasDerivAt_id' _).const_mul (π ^ 2)).fun_add ((hasDerivAt_const _ (G ^ 2)).fun_div (hasDerivAt_id' _) (by positivity))
  rw [hder.deriv]
  ring

/-- At fixed mode fraction n, the derivative of C = π²n + G²/n with respect to the growth rate G is 2G/n. -/
theorem deriv_shape_combination_wrt_growth_rate (n G : ℝ) (hn : 0 < n) (hG : 0 < G) :
    deriv (fun G ↦ π ^ 2 * n + G ^ 2 / n) G = 2 * G / n := by
  have hder : HasDerivAt (fun G ↦ π ^ 2 * n + G ^ 2 / n) _ G :=
    (((hasDerivAt_id' _).fun_pow 2).div_const n).const_add (π ^ 2 * n)
  rw [hder.deriv]
  ring

end SensitivityOfTheInferredDisorderIn
